import Mathlib

/-!
# An s-orbital chain with given overlap: dispersion, and on-site energy and hopping from bond populations and band energy

Independent electrons occupy a chain with one orbital per site, on-site energy a, nearest-neighbour Hamiltonian element b and given overlap s > 0. At Bloch phase t, the dispersion is E = (a + 2b cos t)/(1 + 2s cos t). The hopping is γ = b − a·s; cs shifts all energies.

Per site, x > 0 counts electrons and Bs is the band energy. Per bond, o > 0 is the integrated crystal orbital overlap population (ICOOP) and Cs the integrated Hamilton population (ICOHP).

The population definitions and sum rules give the premises a = (Bs − Cs)/(x − o) and b = s·Cs/o, so γ = s·Cs/o − s(Bs − Cs)/(x − o). K = Cs − a·o is the ICOHP with the energy zero at a. Denominators are nonzero. Derivatives in o, Cs or Bs hold the other two, x and s fixed.
-/

open Real

namespace AnSOrbitalChainWithGiven

/-- The dispersion equals the on-site energy a plus 2γ cos t/(1 + 2s cos t), with hopping γ = b − a·s. -/
theorem dispersion_in_terms_of_hopping (s t a b : ℝ) (hs : 0 < s) (hne : 1 + 2 * s * cos t ≠ 0) :
    (a + 2 * b * cos t) / (1 + 2 * s * cos t) = a + 2 * (b - a * s) * cos t / (1 + 2 * s * cos t) := by
  grind

/-- Replacing a by a + cs and b by b + cs·s raises the level at Bloch phase t by cs. -/
theorem dispersion_shifts_with_energy_zero (s t a b cs : ℝ) (hs : 0 < s) (hne : 1 + 2 * s * cos t ≠ 0) :
    (a + cs + 2 * (b + cs * s) * cos t) / (1 + 2 * s * cos t) = (a + 2 * b * cos t) / (1 + 2 * s * cos t) + cs := by
  field_simp
  ring

/-- The derivative of the dispersion with respect to the Bloch phase t is −2γ sin t/(1 + 2s cos t)², with γ = b − a·s. -/
theorem deriv_dispersion_wrt_bloch_phase (s t a b : ℝ) (hs : 0 < s) (hne : 1 + 2 * s * cos t ≠ 0)
    (hne1 : (1 + 2 * s * cos t) ^ 2 ≠ 0) :
    deriv (fun t ↦ (a + 2 * b * cos t) / (1 + 2 * s * cos t)) t = (-2) * (b - a * s) * sin t / (1 + 2 * s * cos t) ^ 2 := by
  have hder : HasDerivAt (fun t ↦ (a + 2 * b * cos t) / (1 + 2 * s * cos t)) _ t :=
    (((hasDerivAt_id' _).cos.const_mul (2 * b)).const_add a).fun_div (((hasDerivAt_id' _).cos.const_mul (2 * s)).const_add 1) hne
  rw [hder.deriv]
  ring

/-- With the on-site energy a = (Bs − Cs)/(x − o), the on-site-referenced ICOHP K = Cs − a·o equals (x·Cs − o·Bs)/(x − o). -/
theorem onsite_referenced_icohp_closed_form (x o Cs Bs : ℝ) (hx : 0 < x) (ho : 0 < o) (hne : x - o ≠ 0) :
    Cs - o * (Bs - Cs) / (x - o) = (x * Cs - o * Bs) / (x - o) := by
  field_simp
  ring

/-- The band energy per site measured from that of x electrons in the on-site level, Bs − x·a with a = (Bs − Cs)/(x − o), equals K = (x·Cs − o·Bs)/(x − o). -/
theorem band_energy_from_onsite_level_eq_onsite_referenced_icohp (x o Cs Bs : ℝ) (hx : 0 < x) (ho : 0 < o) (hne : x - o ≠ 0) :
    Bs - x * (Bs - Cs) / (x - o) = (x * Cs - o * Bs) / (x - o) := by
  field_simp
  ring

/-- K = (x·Cs − o·Bs)/(x − o) is unchanged when a shift of the energy zero replaces Cs by Cs + cs·o and Bs by Bs + cs·x. -/
theorem onsite_referenced_icohp_shift_invariant (x o cs Cs Bs : ℝ) (hx : 0 < x) (ho : 0 < o) (hne : x - o ≠ 0) :
    (x * (Cs + cs * o) - o * (Bs + cs * x)) / (x - o) = (x * Cs - o * Bs) / (x - o) := by
  ring

/-- The derivative of the inferred on-site energy a = (Bs − Cs)/(x − o) with respect to the ICOOP o is a/(x − o). -/
theorem deriv_onsite_energy_wrt_icoop (x o Cs Bs : ℝ) (hx : 0 < x) (ho : 0 < o) (hne : x - o ≠ 0) :
    deriv (fun o ↦ (Bs - Cs) / (x - o)) o = (Bs - Cs) / (x - o) / (x - o) := by
  have hder : HasDerivAt (fun o ↦ (Bs - Cs) / (x - o)) _ o :=
    (hasDerivAt_const _ (Bs - Cs)).fun_div ((hasDerivAt_id' _).const_sub x) hne
  rw [hder.deriv]
  field_simp
  ring

/-- The derivative of K = (x·Cs − o·Bs)/(x − o) with respect to the ICOOP o is −x·a/(x − o), where a = (Bs − Cs)/(x − o). -/
theorem deriv_onsite_referenced_icohp_wrt_icoop (x o Cs Bs : ℝ) (hx : 0 < x) (ho : 0 < o) (hne : x - o ≠ 0) :
    deriv (fun o ↦ (x * Cs - o * Bs) / (x - o)) o = (-x) * ((Bs - Cs) / (x - o)) / (x - o) := by
  have hder : HasDerivAt (fun o ↦ (x * Cs - o * Bs) / (x - o)) _ o :=
    (((hasDerivAt_id' _).mul_const Bs).const_sub (x * Cs)).fun_div ((hasDerivAt_id' _).const_sub x) hne
  rw [hder.deriv]
  field_simp
  ring

/-- At fixed overlap s, the derivative of the inferred hopping γ with respect to the ICOHP Cs is (s/o)·x/(x − o). -/
theorem deriv_hopping_wrt_icohp (s x o Cs Bs : ℝ) (hs : 0 < s) (hx : 0 < x) (ho : 0 < o) (hne : x - o ≠ 0) :
    deriv (fun Cs ↦ s * Cs / o - s * (Bs - Cs) / (x - o)) Cs = s / o * x / (x - o) := by
  have hder : HasDerivAt (fun Cs ↦ s * Cs / o - s * (Bs - Cs) / (x - o)) _ Cs :=
    (((hasDerivAt_id' _).const_mul s).div_const o).fun_sub ((((hasDerivAt_id' _).const_sub Bs).const_mul s).div_const (x - o))
  rw [hder.deriv]
  field_simp
  ring

/-- At fixed overlap s, the derivative of the inferred hopping γ with respect to the band energy per site Bs is −(s/o)·o/(x − o). -/
theorem deriv_hopping_wrt_band_energy (s x o Cs Bs : ℝ) (hs : 0 < s) (hx : 0 < x) (ho : 0 < o) (hne : x - o ≠ 0) :
    deriv (fun Bs ↦ s * Cs / o - s * (Bs - Cs) / (x - o)) Bs = (-(s / o)) * o / (x - o) := by
  have hder : HasDerivAt (fun Bs ↦ s * Cs / o - s * (Bs - Cs) / (x - o)) _ Bs :=
    ((((hasDerivAt_id' _).sub_const Cs).const_mul s).div_const (x - o)).const_sub (s * Cs / o)
  rw [hder.deriv]
  field_simp

/-- At fixed overlap s, the derivative of the inferred hopping γ with respect to the ICOOP o is −(s/o)·(x·a/(x − o) + K/o), where a = (Bs − Cs)/(x − o) and K = (x·Cs − o·Bs)/(x − o). -/
theorem deriv_hopping_wrt_icoop (s x o Cs Bs : ℝ) (hs : 0 < s) (hx : 0 < x) (ho : 0 < o) (hne : x - o ≠ 0) :
    deriv (fun o ↦ s * Cs / o - s * (Bs - Cs) / (x - o)) o = (-(s / o)) * (x * ((Bs - Cs) / (x - o)) / (x - o) + (x * Cs - o * Bs) / (x - o) / o) := by
  have hder : HasDerivAt (fun o ↦ s * Cs / o - s * (Bs - Cs) / (x - o)) _ o :=
    ((hasDerivAt_const _ (s * Cs)).fun_div (hasDerivAt_id' _) (by positivity)).fun_sub ((hasDerivAt_const _ (s * (Bs - Cs))).fun_div ((hasDerivAt_id' _).const_sub x) hne)
  rw [hder.deriv]
  field_simp
  ring

end AnSOrbitalChainWithGiven
